import Mathlib

/-!
# Energy of the critical reversed domain in a ferroelectric film

In a ferroelectric film, a uniform field of magnitude Ef opposes the polarisation, of magnitude P. A reversed domain forms at one electrode as half of a slender spheroid with base radius r and length l along the field. Its energy relative to the unreversed film is taken to be

W = −A·Ef·r²·l + Bs·r·l + Cs·r⁴/l = −ta + tb + tc.

Here ta is the energy gained in the field, tb the wall energy and tc the depolarisation energy. The coefficients are positive constants: A = 4πP/3, Bs = π²σ/2 with σ the wall energy per area, and the depolarisation coefficient Cs.

The critical nucleus is the stationary point of W. Its radius rs = 5·Bs/(6·A·Ef) and length ls = √(6·Cs·rs³/Bs) enter the theorems as hypotheses. Its depolarisation energy is cs = Cs·rs⁴/ls, and t is a positive factor scaling its length.
-/

open Real

namespace EnergyOfTheCriticalReversedDomain

/-- At fixed radius, the length times the derivative of the domain energy with respect to length is l·∂W/∂l = −ta + tb − tc. -/
theorem length_mul_energy_deriv_length (r l Ef A Bs Cs ta tb tc : ℝ) (hr : 0 < r) (hl : 0 < l) (hEf : 0 < Ef) (hA : 0 < A)
    (hBs : 0 < Bs) (hCs : 0 < Cs) (eta : ta = A * Ef * r ^ 2 * l) (etb : tb = Bs * r * l)
    (etc : tc = Cs * r ^ 4 / l) :
    l * deriv (fun l ↦ (-A) * Ef * r ^ 2 * l + Bs * r * l + Cs * r ^ 4 / l) l = (-ta) + tb - tc := by
  subst etc etb eta
  have hder : HasDerivAt (fun l ↦ (-A) * Ef * r ^ 2 * l + Bs * r * l + Cs * r ^ 4 / l) _ l :=
    (((hasDerivAt_id' _).const_mul ((-A) * Ef * r ^ 2)).fun_add ((hasDerivAt_id' _).const_mul (Bs * r))).fun_add ((hasDerivAt_const _ (Cs * r ^ 4)).fun_div (hasDerivAt_id' _) (by positivity))
  rw [hder.deriv]
  field_simp
  ring

/-- For the critical nucleus, the energy gained in the field is five times the depolarisation energy. -/
theorem critical_field_gain_eq_five_mul_depolarisation (Ef A Bs Cs rs ls cs : ℝ) (hEf : 0 < Ef) (hA : 0 < A) (hBs : 0 < Bs) (hCs : 0 < Cs)
    (ers : rs = 5 * Bs / (6 * A * Ef)) (els : ls = √(6 * Cs * rs ^ 3 / Bs))
    (ecs : cs = Cs * rs ^ 4 / ls) :
    A * Ef * rs ^ 2 * ls = 5 * cs := by
  subst ecs els ers
  grind

/-- For the critical nucleus, the wall energy is six times the depolarisation energy. -/
theorem critical_wall_energy_eq_six_mul_depolarisation (Ef A Bs Cs rs ls cs : ℝ) (hEf : 0 < Ef) (hA : 0 < A) (hBs : 0 < Bs) (hCs : 0 < Cs)
    (ers : rs = 5 * Bs / (6 * A * Ef)) (els : ls = √(6 * Cs * rs ^ 3 / Bs))
    (ecs : cs = Cs * rs ^ 4 / ls) :
    Bs * rs * ls = 6 * cs := by
  subst ecs els ers
  grind

/-- The total energy of the critical nucleus is twice its depolarisation energy. -/
theorem critical_energy_eq_twice_depolarisation (Ef A Bs Cs rs ls cs : ℝ) (hEf : 0 < Ef) (hA : 0 < A) (hBs : 0 < Bs) (hCs : 0 < Cs)
    (ers : rs = 5 * Bs / (6 * A * Ef)) (els : ls = √(6 * Cs * rs ^ 3 / Bs))
    (ecs : cs = Cs * rs ^ 4 / ls) :
    (-A) * Ef * rs ^ 2 * ls + Bs * rs * ls + Cs * rs ^ 4 / ls = 2 * cs := by
  subst ecs els ers
  grind

/-- The total energy of the critical nucleus is one third of its wall energy, Bs·rs·ls/3. -/
theorem critical_energy_eq_third_of_wall_energy (Ef A Bs Cs rs ls : ℝ) (hEf : 0 < Ef) (hA : 0 < A) (hBs : 0 < Bs) (hCs : 0 < Cs)
    (ers : rs = 5 * Bs / (6 * A * Ef)) (els : ls = √(6 * Cs * rs ^ 3 / Bs)) :
    (-A) * Ef * rs ^ 2 * ls + Bs * rs * ls + Cs * rs ^ 4 / ls = Bs * rs * ls / 3 := by
  subst els ers
  grind

/-- A domain with the critical radius rs and length t·ls, where t > 0, has energy cs·(t + 1/t). -/
theorem energy_at_critical_radius_and_scaled_length (Ef A Bs Cs t rs ls cs : ℝ) (hEf : 0 < Ef) (hA : 0 < A) (hBs : 0 < Bs) (hCs : 0 < Cs)
    (ht : 0 < t) (ers : rs = 5 * Bs / (6 * A * Ef)) (els : ls = √(6 * Cs * rs ^ 3 / Bs))
    (ecs : cs = Cs * rs ^ 4 / ls) :
    (-A) * Ef * rs ^ 2 * (t * ls) + Bs * rs * (t * ls) + Cs * rs ^ 4 / (t * ls) = cs * (t + 1 / t) := by
  subst ecs els ers
  grind

end EnergyOfTheCriticalReversedDomain
